import Mathlib

/-!
# Two-carrier magnetoresistance and Hall coefficient

A uniform, isotropic conductor in a magnetic field B>0 along z holds electrons and holes with densities n, p and field-independent mobilities ue, uh; q is the elementary charge. Each species is a Maxwell gas with one collision time. The summed conductivities sxx (σ_xx) and sxy (σ_xy) are taken as premises.

Abbreviations: Sa = n·ue+p·uh, Sb = n·uh+p·ue, Den = Sa²+(p−n)²·ue²·uh²·B², Pden = (1+ue²·B²)(1+uh²·B²). Xn and Yn are the numerators of the closed forms rxx = Xn/(q·Den) for the resistivity ρ_xx and RHs = Yn/(q·Den) for the Hall coefficient ρ_yx/B.

For one carrier, m is the mass, th the thermal energy k_BT, v a velocity component, k a shift of the velocity distribution, and om the cyclotron frequency (charge·B/m, here positive). Its x and y velocities are ax, ay initially and vxt, vyt after a collision-free time t.
-/

open Real

namespace TwoCarrierMagnetoresistanceAndHallCoefficient

/-- The combination (uh − ue)·Sa + (p − n)·ue·uh equals p·uh² − n·ue², the field-independent part of the numerator of the Hall coefficient. -/
theorem hall_numerator_field_free_part (n p ue uh Sa : ℝ) (hn : 0 < n) (hp : 0 < p) (hue : 0 < ue) (huh : 0 < uh)
    (eSa : Sa = n * ue + p * uh) :
    (uh - ue) * Sa + (p - n) * ue * uh = p * uh ^ 2 - n * ue ^ 2 := by
  subst eSa
  ring

/-- The derivative of the shifted Maxwell factor exp(−m(v − k)²/(2·th)) with respect to the shift k, at k = 0, is m·v/th times the unshifted factor. -/
theorem maxwell_factor_shift_derivative (m th v : ℝ) (hm : 0 < m) (hth : 0 < th) :
    deriv (fun k ↦ exp ((-m) * (v - k) ^ 2 / (2 * th))) 0 = m * v / th * exp ((-m) * v ^ 2 / (2 * th)) := by
  have hder : HasDerivAt (fun k ↦ exp ((-m) * (v - k) ^ 2 / (2 * th))) _ 0 :=
    (((((hasDerivAt_id' _).const_sub v).fun_pow 2).const_mul (-m)).div_const (2 * th)).exp
  rw [hder.deriv]
  ring

/-- The time derivative of the x velocity ax·cos(om·t) + ay·sin(om·t) of the cyclotron motion is om times the y velocity vyt. -/
theorem cyclotron_vx_time_derivative (t om ax ay vyt : ℝ) (ht : 0 < t) (hom : 0 < om)
    (evyt : vyt = (-ax) * sin (om * t) + ay * cos (om * t)) :
    deriv (fun t ↦ ax * cos (om * t) + ay * sin (om * t)) t = om * vyt := by
  subst evyt
  have hder : HasDerivAt (fun t ↦ ax * cos (om * t) + ay * sin (om * t)) _ t :=
    (((hasDerivAt_id' _).const_mul om).cos.const_mul ax).fun_add (((hasDerivAt_id' _).const_mul om).sin.const_mul ay)
  rw [hder.deriv]
  ring

/-- The time derivative of the y velocity −ax·sin(om·t) + ay·cos(om·t) of the cyclotron motion is −om times the x velocity vxt. -/
theorem cyclotron_vy_time_derivative (t om ax ay vxt : ℝ) (ht : 0 < t) (hom : 0 < om)
    (evxt : vxt = ax * cos (om * t) + ay * sin (om * t)) :
    deriv (fun t ↦ (-ax) * sin (om * t) + ay * cos (om * t)) t = (-om) * vxt := by
  subst evxt
  have hder : HasDerivAt (fun t ↦ (-ax) * sin (om * t) + ay * cos (om * t)) _ t :=
    (((hasDerivAt_id' _).const_mul om).sin.const_mul (-ax)).fun_add (((hasDerivAt_id' _).const_mul om).cos.const_mul ay)
  rw [hder.deriv]
  ring

/-- Over a common denominator, the sum of the hole and electron longitudinal conductivities is sxx = q·Xn/Pden, with Xn = Sa + ue·uh·Sb·B². -/
theorem longitudinal_conductivity_common_denominator (n p ue uh B q Pden Sa Sb Xn sxx : ℝ) (hn : 0 < n) (hp : 0 < p) (hue : 0 < ue)
    (huh : 0 < uh) (hB : 0 < B) (hq : 0 < q)
    (ePden : Pden = (1 + ue ^ 2 * B ^ 2) * (1 + uh ^ 2 * B ^ 2)) (eSa : Sa = n * ue + p * uh)
    (eSb : Sb = n * uh + p * ue) (eXn : Xn = Sa + ue * uh * Sb * B ^ 2)
    (esxx : sxx = q * (p * uh / (1 + uh ^ 2 * B ^ 2) + n * ue / (1 + ue ^ 2 * B ^ 2))) :
    sxx = q * Xn / Pden := by
  subst esxx eXn eSb eSa ePden
  field_simp
  ring

/-- Over a common denominator, the sum of the hole and electron Hall conductivities is sxy = q·B·Yn/Pden, with Yn = p·uh² − n·ue² + (p − n)·ue²·uh²·B². -/
theorem hall_conductivity_common_denominator (n p ue uh B q Pden Yn sxy : ℝ) (hn : 0 < n) (hp : 0 < p) (hue : 0 < ue) (huh : 0 < uh)
    (hB : 0 < B) (hq : 0 < q) (ePden : Pden = (1 + ue ^ 2 * B ^ 2) * (1 + uh ^ 2 * B ^ 2))
    (eYn : Yn = p * uh ^ 2 - n * ue ^ 2 + (p - n) * ue ^ 2 * uh ^ 2 * B ^ 2)
    (esxy : sxy = q * B * (p * uh ^ 2 / (1 + uh ^ 2 * B ^ 2) - n * ue ^ 2 / (1 + ue ^ 2 * B ^ 2))) :
    sxy = q * B * Yn / Pden := by
  subst esxy eYn ePden
  field_simp
  ring

/-- The sum sxx² + sxy² equals q²/Pden times the sum of a hole term p²·uh²·(1 + ue²·B²), an electron term n²·ue²·(1 + uh²·B²) and a cross term 2·n·p·ue·uh·(1 − ue·uh·B²). -/
theorem conductivity_square_sum_expanded (n p ue uh B q Pden sxx sxy : ℝ) (hn : 0 < n) (hp : 0 < p) (hue : 0 < ue) (huh : 0 < uh)
    (hB : 0 < B) (hq : 0 < q) (ePden : Pden = (1 + ue ^ 2 * B ^ 2) * (1 + uh ^ 2 * B ^ 2))
    (esxx : sxx = q * (p * uh / (1 + uh ^ 2 * B ^ 2) + n * ue / (1 + ue ^ 2 * B ^ 2)))
    (esxy : sxy = q * B * (p * uh ^ 2 / (1 + uh ^ 2 * B ^ 2) - n * ue ^ 2 / (1 + ue ^ 2 * B ^ 2))) :
    sxx ^ 2 + sxy ^ 2 = q ^ 2 / Pden * (p ^ 2 * uh ^ 2 * (1 + ue ^ 2 * B ^ 2) + n ^ 2 * ue ^ 2 * (1 + uh ^ 2 * B ^ 2) + 2 * n * p * ue * uh * (1 - ue * uh * B ^ 2)) := by
  subst esxy esxx ePden
  field_simp
  ring

/-- The sum of the squares of the longitudinal and Hall conductivities equals q²·Den/Pden. -/
theorem conductivity_square_sum_closed_form (n p ue uh B q Sa Den Pden sxx sxy : ℝ) (hn : 0 < n) (hp : 0 < p) (hue : 0 < ue)
    (huh : 0 < uh) (hB : 0 < B) (hq : 0 < q) (eSa : Sa = n * ue + p * uh)
    (eDen : Den = Sa ^ 2 + (p - n) ^ 2 * ue ^ 2 * uh ^ 2 * B ^ 2)
    (ePden : Pden = (1 + ue ^ 2 * B ^ 2) * (1 + uh ^ 2 * B ^ 2))
    (esxx : sxx = q * (p * uh / (1 + uh ^ 2 * B ^ 2) + n * ue / (1 + ue ^ 2 * B ^ 2)))
    (esxy : sxy = q * B * (p * uh ^ 2 / (1 + uh ^ 2 * B ^ 2) - n * ue ^ 2 / (1 + ue ^ 2 * B ^ 2))) :
    sxx ^ 2 + sxy ^ 2 = q ^ 2 * Den / Pden := by
  subst esxy esxx ePden eDen eSa
  field_simp
  ring

/-- The diagonal element sxx/(sxx² + sxy²) of the inverse conductivity matrix equals rxx = (Sa + ue·uh·Sb·B²)/(q·Den). -/
theorem longitudinal_resistivity_from_conductivities (n p ue uh B q Sa Den Sb Xn rxx sxx sxy : ℝ) (hn : 0 < n) (hp : 0 < p) (hue : 0 < ue)
    (huh : 0 < uh) (hB : 0 < B) (hq : 0 < q) (hne : q * Den ≠ 0)
    (hne1 : sxx ^ 2 + sxy ^ 2 ≠ 0) (eSa : Sa = n * ue + p * uh)
    (eDen : Den = Sa ^ 2 + (p - n) ^ 2 * ue ^ 2 * uh ^ 2 * B ^ 2)
    (eSb : Sb = n * uh + p * ue) (eXn : Xn = Sa + ue * uh * Sb * B ^ 2)
    (erxx : rxx = Xn / (q * Den))
    (esxx : sxx = q * (p * uh / (1 + uh ^ 2 * B ^ 2) + n * ue / (1 + ue ^ 2 * B ^ 2)))
    (esxy : sxy = q * B * (p * uh ^ 2 / (1 + uh ^ 2 * B ^ 2) - n * ue ^ 2 / (1 + ue ^ 2 * B ^ 2))) :
    sxx / (sxx ^ 2 + sxy ^ 2) = rxx := by
  subst esxy esxx erxx eXn eSb eDen eSa
  field_simp
  ring

/-- The yx element sxy/(sxx² + sxy²) of the inverse conductivity matrix equals B times RHs = (p·uh² − n·ue² + (p − n)·ue²·uh²·B²)/(q·Den). -/
theorem hall_resistivity_from_conductivities (n p ue uh B q Sa Den Yn RHs sxx sxy : ℝ) (hn : 0 < n) (hp : 0 < p) (hue : 0 < ue)
    (huh : 0 < uh) (hB : 0 < B) (hq : 0 < q) (hne : q * Den ≠ 0)
    (hne1 : sxx ^ 2 + sxy ^ 2 ≠ 0) (eSa : Sa = n * ue + p * uh)
    (eDen : Den = Sa ^ 2 + (p - n) ^ 2 * ue ^ 2 * uh ^ 2 * B ^ 2)
    (eYn : Yn = p * uh ^ 2 - n * ue ^ 2 + (p - n) * ue ^ 2 * uh ^ 2 * B ^ 2)
    (eRHs : RHs = Yn / (q * Den))
    (esxx : sxx = q * (p * uh / (1 + uh ^ 2 * B ^ 2) + n * ue / (1 + ue ^ 2 * B ^ 2)))
    (esxy : sxy = q * B * (p * uh ^ 2 / (1 + uh ^ 2 * B ^ 2) - n * ue ^ 2 / (1 + ue ^ 2 * B ^ 2))) :
    sxy / (sxx ^ 2 + sxy ^ 2) = B * RHs := by
  subst esxy esxx eRHs eYn eDen eSa
  field_simp
  ring

/-- At B = 0 the closed form of the longitudinal resistivity reduces to 1/(q·Sa). -/
theorem zero_field_resistivity (n p ue uh q Sa : ℝ) (hn : 0 < n) (hp : 0 < p) (hue : 0 < ue) (huh : 0 < uh) (hq : 0 < q)
    (hne : q * ((n * ue + p * uh) ^ 2 + (p - n) ^ 2 * ue ^ 2 * uh ^ 2 * 0 ^ 2) ≠ 0)
    (eSa : Sa = n * ue + p * uh) :
    (n * ue + p * uh + ue * uh * (n * uh + p * ue) * 0 ^ 2) / (q * ((n * ue + p * uh) ^ 2 + (p - n) ^ 2 * ue ^ 2 * uh ^ 2 * 0 ^ 2)) = 1 / (q * Sa) := by
  subst eSa
  field_simp
  ring

/-- The combination Sa·Sb − (p − n)²·ue·uh, a factor in the numerator of the relative magnetoresistance, equals n·p·(ue + uh)². -/
theorem magnetoresistance_numerator_identity (n p ue uh Sa Sb : ℝ) (hn : 0 < n) (hp : 0 < p) (hue : 0 < ue) (huh : 0 < uh)
    (eSa : Sa = n * ue + p * uh) (eSb : Sb = n * uh + p * ue) :
    Sa * Sb - (p - n) ^ 2 * ue * uh = n * p * (ue + uh) ^ 2 := by
  subst eSb eSa
  ring

end TwoCarrierMagnetoresistanceAndHallCoefficient
